import Mathlib

/-!
# Threshold-voltage hysteresis under a triangular gate sweep

The gate voltage V of a transistor follows a triangular wave of period T, centre V_m and amplitude V₀. Trapped charge shifts the threshold voltage by s. The premise is that s relaxes with a single time constant τ toward the value aV, where a is a constant between 0 and 1: ds/dt = (aV − s)/τ. The theorems concern the repeating state and use scaled quantities:

x = (V − V_m)/V₀ is the position on the sweep, from −1 to 1.
u = T/(4τ) is the quarter period in units of the time constant.
sup and sdn are the values of (s − aV_m)/(aV₀) at position x on the upward and on the downward branch.
-/

open Real

namespace ThresholdVoltageHysteresisUnderATriangular

/-- The expression for the shift on the upward branch satisfies the scaled relaxation equation: its derivative with respect to x is u(x − sup). -/
theorem upward_branch_satisfies_relaxation_equation (u x sup : ℝ) (hu : 0 < u) (esup : sup = x - (1 - exp ((-u) * x) / cosh u) / u) :
    deriv (fun x ↦ x - (1 - exp ((-u) * x) / cosh u) / u) x = u * (x - sup) := by
  subst esup
  have hder : HasDerivAt (fun x ↦ x - (1 - exp ((-u) * x) / cosh u) / u) _ x :=
    (hasDerivAt_id' _).fun_sub (((((hasDerivAt_id' _).const_mul (-u)).exp.div_const (cosh u)).const_sub 1).div_const u)
  rw [hder.deriv]
  field_simp
  ring

/-- The expression for the shift on the downward branch satisfies the scaled relaxation equation for falling voltage: its derivative with respect to x is −u(x − sdn). -/
theorem downward_branch_satisfies_relaxation_equation (u x sdn : ℝ) (hu : 0 < u) (esdn : sdn = x + (1 - exp (u * x) / cosh u) / u) :
    deriv (fun x ↦ x + (1 - exp (u * x) / cosh u) / u) x = (-u) * (x - sdn) := by
  subst esdn
  have hder : HasDerivAt (fun x ↦ x + (1 - exp (u * x) / cosh u) / u) _ x :=
    (hasDerivAt_id' _).fun_add (((((hasDerivAt_id' _).const_mul u).exp.div_const (cosh u)).const_sub 1).div_const u)
  rw [hder.deriv]
  field_simp
  ring

/-- At the upper turning point, x = 1, the upward and downward branches give the same shift. -/
theorem branches_meet_at_upper_turning_point (u : ℝ) (hu : 0 < u) :
    1 - (1 - exp ((-u) * 1) / cosh u) / u = 1 + (1 - exp (u * 1) / cosh u) / u := by
  simp only [Real.sinh_eq, Real.cosh_eq, Real.tanh_eq_sinh_div_cosh]
  field_simp
  ring

/-- At the lower turning point, x = −1, the upward and downward branches give the same shift. -/
theorem branches_meet_at_lower_turning_point (u : ℝ) (hu : 0 < u) :
    (-1) - (1 - exp ((-u) * (-1)) / cosh u) / u = (-1) + (1 - exp (u * (-1)) / cosh u) / u := by
  simp only [Real.sinh_eq, Real.cosh_eq, Real.tanh_eq_sinh_div_cosh]
  field_simp
  ring

/-- The hysteresis at position x, the downward shift minus the upward shift in units of aV₀, is 2(1 − cosh(ux)/cosh u)/u. -/
theorem hysteresis_at_fixed_gate_voltage (u x sdn sup : ℝ) (hu : 0 < u) (esdn : sdn = x + (1 - exp (u * x) / cosh u) / u)
    (esup : sup = x - (1 - exp ((-u) * x) / cosh u) / u) :
    sdn - sup = 2 * (1 - cosh (u * x) / cosh u) / u := by
  subst esup esdn
  simp only [Real.sinh_eq, Real.cosh_eq, Real.tanh_eq_sinh_div_cosh]
  field_simp
  ring

end ThresholdVoltageHysteresisUnderATriangular
